import Mathlib

/-!
# First-order ferroelectric transition in the 2-4-6 potential: coexistence, entropy jump and barriers

A uniform uniaxial ferroelectric at zero field has the free-energy density F = aa·tt·P²/2 − bb·P⁴/4 + cc·P⁶/6, measured from the disordered state P = 0. Here P is the polarisation, aa, bb, cc are positive constants, and tt = T − T₀ is the temperature above the supercooling limit T₀. The entropy density is −∂F/∂T. At the transition, tt = 3·bb²/(16·aa·cc) and the ordered state has P = √(3·bb/(4·cc)).

In the reduced variables p = P/√(bb/cc), τ = aa·cc·tt/bb² and f = F·cc²/bb³, the potential is f = τp²/2 − p⁴/4 + p⁶/6. With s = √(1/4 − τ), so that τ = 1/4 − s², its nonzero stationary points are the ordered minimum p² = 1/2 + s and, for 0 < s < 1/2, the maximum p² = 1/2 − s. These stationary points and transition values are taken as given.
-/

open Real

namespace FirstOrderFerroelectricTransitionInThe

/-- At T − T₀ = 3·bb²/(16·aa·cc), the free-energy density at polarisation √(3·bb/(4·cc)) is zero, the same as that of the disordered state. -/
theorem ordered_free_energy_vanishes_at_transition (aa bb cc : ℝ) (haa : 0 < aa) (hbb : 0 < bb) (hcc : 0 < cc) :
    aa * (3 * bb ^ 2 / (16 * aa * cc)) * (√(3 * bb / (4 * cc))) ^ 2 / 2 - bb * (√(3 * bb / (4 * cc))) ^ 4 / 4 + cc * (√(3 * bb / (4 * cc))) ^ 6 / 6 = 0 := by
  grind

/-- With the polarisation held at its transition value √(3·bb/(4·cc)), the derivative of the free-energy density with respect to tt is 3·aa·bb/(8·cc). This is the amount by which the entropy density at that polarisation lies below that of the disordered state. -/
theorem free_energy_temperature_derivative_at_transition_polarisation (aa bb cc tt : ℝ) (haa : 0 < aa) (hbb : 0 < bb) (hcc : 0 < cc) (htt : 0 < tt) :
    deriv (fun tt ↦ aa * tt * (√(3 * bb / (4 * cc))) ^ 2 / 2 - bb * (√(3 * bb / (4 * cc))) ^ 4 / 4 + cc * (√(3 * bb / (4 * cc))) ^ 6 / 6) tt = 3 * aa * bb / (8 * cc) := by
  have hder : HasDerivAt (fun tt ↦ aa * tt * (√(3 * bb / (4 * cc))) ^ 2 / 2 - bb * (√(3 * bb / (4 * cc))) ^ 4 / 4 + cc * (√(3 * bb / (4 * cc))) ^ 6 / 6) _ tt :=
    (((((hasDerivAt_id' _).const_mul aa).mul_const ((√(3 * bb / (4 * cc))) ^ 2)).div_const 2).sub_const (bb * (√(3 * bb / (4 * cc))) ^ 4 / 4)).add_const (cc * (√(3 * bb / (4 * cc))) ^ 6 / 6)
  rw [hder.deriv]
  rw [Real.sq_sqrt (by positivity)]
  ring

/-- At τ = 1/4 − s², the reduced free energy at p² = 1/2 − s minus that at p² = 1/2 + s equals 2s³/3. For 0 < s < 1/2 this is the barrier out of the ordered state. -/
theorem barrier_out_of_ordered_state (s : ℝ) (hs : 0 < s) :
    (1 / 4 - s ^ 2) * (1 / 2 - s) / 2 - (1 / 2 - s) ^ 2 / 4 + (1 / 2 - s) ^ 3 / 6 - ((1 / 4 - s ^ 2) * (1 / 2 + s) / 2 - (1 / 2 + s) ^ 2 / 4 + (1 / 2 + s) ^ 3 / 6) = 2 * s ^ 3 / 3 := by
  ring

/-- At τ = 1/4 − s², the reduced free energy at p² = 1/2 − s equals τ/4 − 1/24 + s³/3. For 0 < s < 1/2 this is the barrier out of the disordered state. -/
theorem barrier_out_of_disordered_state (s : ℝ) (hs : 0 < s) :
    (1 / 4 - s ^ 2) * (1 / 2 - s) / 2 - (1 / 2 - s) ^ 2 / 4 + (1 / 2 - s) ^ 3 / 6 = (1 / 4 - s ^ 2) / 4 - 1 / 24 + s ^ 3 / 3 := by
  ring

end FirstOrderFerroelectricTransitionInThe
